import Mathlib

/-!
# Diffusion-limited pairing of oxygen atoms in a crystal

Unpaired oxygen atoms diffuse independently in a crystal, each with diffusivity b, and pair irreversibly when their separation reaches the capture radius a. Seen from one atom, a partner has the relative diffusivity 2b. The steady density of partners at distance r from that atom is taken as n · (1 − a/r), where n is the concentration of unpaired atoms far away.

A two-site model describes the decay in time. Each of many identical cells has two sites, and two atoms in the same cell pair at rate k, leaving both sites empty. Fast reshuffling among the cells keeps the site occupations independent. The probability that a site is filled is q at the start and q / (1 + k·q·t) at time t.
-/

open Real

namespace DiffusionLimitedPairingOfOxygenAtoms

/-- For the steady partner density n · (1 − a/r), the inward diffusive flow through a sphere of radius r around an atom is 8π·a·b·n, whatever the radius. -/
theorem inward_flow_eq_capture_rate (r a b n : ℝ) (hr : 0 < r) (ha : 0 < a) (hb : 0 < b) (hn : 0 < n) :
    4 * π * r ^ 2 * (2 * b) * deriv (fun r ↦ n * (1 - a / r)) r = 8 * π * a * b * n := by
  have hder : HasDerivAt (fun r ↦ n * (1 - a / r)) _ r :=
    (((hasDerivAt_const _ a).fun_div (hasDerivAt_id' _) (by positivity)).const_sub 1).const_mul n
  rw [hder.deriv]
  field_simp
  ring

/-- The site occupation q / (1 + k·q·t) changes in time at a rate of −k times its own square. -/
theorem site_occupation_satisfies_second_order_rate_law (q k t : ℝ) (hq : 0 < q) (hk : 0 < k) (ht : 0 < t) :
    deriv (fun t ↦ q / (1 + k * q * t)) t = (-k) * (q / (1 + k * q * t)) ^ 2 := by
  have hder : HasDerivAt (fun t ↦ q / (1 + k * q * t)) _ t :=
    (hasDerivAt_const _ q).fun_div (((hasDerivAt_id' _).const_mul (k * q)).const_add 1) (by positivity)
  rw [hder.deriv]
  field_simp
  ring

end DiffusionLimitedPairingOfOxygenAtoms
